import Mathlib

/-!
# Cumulant differences from EXAFS phases at two wavenumbers

In EXAFS, the ratio method compares one shell of the same atom pair in two spectra, a sample and a reference. Single scattering is assumed, with the same backscattering, phase shifts, mean free path factor exp(−2r/λ) and energy zero in both spectra. The effective distance distribution is the real one times exp(−2r/λ)/r². Its cumulants beyond the fourth do not differ between the two states.

b1 > 0 is the difference (sample minus reference) of the first cumulant, the mean of the effective distribution. b3 > 0 is the same difference of the third cumulant, its third central moment. q1 > 0 and q2 > 0 are two photoelectron wavenumbers. The phase difference of the two signals at wavenumber k, divided by 2k, is called the reduced phase difference and equals b1 − (2/3)·k²·b3.
-/

open Real

namespace CumulantDifferencesFromExafsPhasesAt

/-- The reduced phase difference at q1 minus that at q2, multiplied by 3/2, equals the third-cumulant difference b3 times q2² − q1². -/
theorem reduced_phase_subtraction_isolates_third_cumulant_difference (b1 b3 q1 q2 : ℝ) (hb1 : 0 < b1) (hb3 : 0 < b3) (hq1 : 0 < q1) (hq2 : 0 < q2) :
    3 / 2 * (b1 - 2 / 3 * q1 ^ 2 * b3 - (b1 - 2 / 3 * q2 ^ 2 * b3)) = b3 * (q2 ^ 2 - q1 ^ 2) := by
  ring

/-- The reduced phase difference at q1 multiplied by q2², minus that at q2 multiplied by q1², equals the first-cumulant difference b1 times q2² − q1². -/
theorem weighted_reduced_phases_isolate_first_cumulant_difference (b1 b3 q1 q2 : ℝ) (hb1 : 0 < b1) (hb3 : 0 < b3) (hq1 : 0 < q1) (hq2 : 0 < q2) :
    q2 ^ 2 * (b1 - 2 / 3 * q1 ^ 2 * b3) - q1 ^ 2 * (b1 - 2 / 3 * q2 ^ 2 * b3) = b1 * (q2 ^ 2 - q1 ^ 2) := by
  ring

end CumulantDifferencesFromExafsPhasesAt
